import Mathlib

/-!
# Latent heat and pressure along vaporization and melting lines

Two phases of a pure substance coexist at temperature t and pressure p. Quantities are molar; changes run from condensed phase to ideal vapour or from crystal to melt. Rg is the gas constant, lam the latent heat of the vapour transition, vc and ac the condensed phase's volume and isobaric expansivity, dVv the volume change and dEv the change in (∂V/∂T)_P. lr is the latent heat at the reference temperature tr, cr the constant change in isobaric heat capacity. lnP is ln(vapour pressure / its value at tr), with vc neglected. For melting, wS is the pressure-independent volume change, vr its value at tr, er its temperature derivative, gS the Gibbs energy change at the pressure where melting occurs at tr, jS is wS times the entropy change, and lS the melting enthalpy. cr, vr and er are taken as positive.
-/

open Real

namespace LatentHeatAndPressureAlongVaporization

/-- For an ideal vapour, the two terms of the Planck equation that contain the latent heat combine into a single term proportional to the volume of the condensed phase. -/
theorem planck_volume_terms_for_ideal_vapour (t p Rg lam vc ac dEv dVv : ℝ) (ht : 0 < t) (hp : 0 < p) (hRg : 0 < Rg) (hlam : 0 < lam)
    (hvc : 0 < vc) (hac : 0 < ac) (hne : dVv ≠ 0) (hne1 : t * dVv ≠ 0)
    (edEv : dEv = Rg / p - vc * ac) (edVv : dVv = Rg * t / p - vc) :
    lam / t - lam * dEv / dVv = (-lam) * vc * (1 - t * ac) / (t * dVv) := by
  subst edVv edEv
  grind

/-- The temperature derivative of the Rankine–Kirchhoff expression for the logarithmic pressure ratio is the latent heat, linear in temperature, divided by Rg · t². -/
theorem deriv_log_vapour_pressure_eq_latent_heat_div (t Rg tr lr cr : ℝ) (ht : 0 < t) (hRg : 0 < Rg) (htr : 0 < tr) (hlr : 0 < lr)
    (hcr : 0 < cr) :
    deriv (fun t ↦ (lr - cr * tr) / Rg * (1 / tr - 1 / t) + cr / Rg * log (t / tr)) t = (lr + cr * (t - tr)) / (Rg * t ^ 2) := by
  have hder : HasDerivAt (fun t ↦ (lr - cr * tr) / Rg * (1 / tr - 1 / t) + cr / Rg * log (t / tr)) _ t :=
    ((((hasDerivAt_const _ 1).fun_div (hasDerivAt_id' _) (by positivity)).const_sub (1 / tr)).const_mul ((lr - cr * tr) / Rg)).fun_add ((((hasDerivAt_id' _).div_const tr).log (by positivity)).const_mul (cr / Rg))
  rw [hder.deriv]
  field_simp
  ring

/-- The logarithm of the Rankine–Kirchhoff vapour pressure minus that obtained with the constant latent heat lr equals cr / Rg times (ln(t / tr) + tr / t − 1). -/
theorem log_vapour_pressure_sub_constant_latent_heat_value (t Rg tr lr cr lnP : ℝ) (ht : 0 < t) (hRg : 0 < Rg) (htr : 0 < tr) (hlr : 0 < lr)
    (hcr : 0 < cr)
    (elnP : lnP = (lr - cr * tr) / Rg * (1 / tr - 1 / t) + cr / Rg * log (t / tr)) :
    lnP - lr / Rg * (1 / tr - 1 / t) = cr / Rg * (log (t / tr) + tr / t - 1) := by
  subst elnP
  field_simp
  ring

/-- The melting enthalpy t · jS / wS equals t times the sum of the entropy change at the reference pressure, lr / tr + cr · ln(t / tr), and the term er · gS / wS. -/
theorem melting_enthalpy_eq_temperature_mul_entropy_terms (t tr lr cr vr er gS jS wS lS : ℝ) (ht : 0 < t) (htr : 0 < tr) (hlr : 0 < lr)
    (hcr : 0 < cr) (hvr : 0 < vr) (her : 0 < er) (hne : wS ≠ 0)
    (egS : gS = lr + cr * (t - tr) - t * (lr / tr + cr * log (t / tr)))
    (ejS : jS = lr * vr / tr + cr * ((vr - er * tr) * log (t / tr) + er * (t - tr)))
    (ewS : wS = vr + er * (t - tr)) (elS : lS = t * jS / wS) :
    lS = t * (lr / tr + cr * log (t / tr) + er * gS / wS) := by
  subst elS ewS ejS egS
  field_simp
  ring

end LatentHeatAndPressureAlongVaporization
